import Mathlib

/-!
# Wafer bow from a film stack and the sensitivity of the pair limit

A wafer (radius aa, thickness t, biaxial modulus Ms, Poisson ratio nv) carries nn polysilicon–oxide pairs. It is a free, weightless, isotropic plate in linear small-deflection theory; the film adds no stiffness. Each pair exerts a uniform force per width, tension positive: gx along x and gy = rr·gx along y. Bow is the rim height above the central tangent plane, positive toward the film. With Cs = 3·aa²/(Ms·t²), the bow along x is Cs·nn·(gx − nv·gy)/(1 − nv); along y, exchange gx and gy.

X and Y are the magnitudes of these bows. For bows of equal sign, rr = (Y + nv·X)/(X + nv·Y). A peak-to-valley limit bb allows at most nn·bb/X pairs for a blanket film (gy = gx, so Y = X), and nn·bb/(X + Y) pairs for a saddle (bows of opposite sign).
-/

open Real

namespace WaferBowFromAFilmStack

/-- When the force per width is gx in both directions, the bow formula reduces to 3·nn·gx·aa²/(Ms·t²). -/
theorem blanket_bow_formula (t Ms aa nn gx nv : ℝ) (ht : 0 < t) (hMs : 0 < Ms) (haa : 0 < aa) (hnn : 0 < nn)
    (hnv : 0 < nv) (hne : 1 - nv ≠ 0) :
    3 * aa ^ 2 / (Ms * t ^ 2) * nn * (gx - nv * gx) / (1 - nv) = 3 * nn * gx * aa ^ 2 / (Ms * t ^ 2) := by
  field_simp

/-- The product of the bows along x and y equals the square (Cs·nn·gx/(1 − nv))² times (1 − nv·rr)·(rr − nv). -/
theorem bow_product_factorization (t Ms aa nn gx rr nv Cs : ℝ) (ht : 0 < t) (hMs : 0 < Ms) (haa : 0 < aa) (hnn : 0 < nn)
    (hnv : 0 < nv) (hne : 1 - nv ≠ 0) (eCs : Cs = 3 * aa ^ 2 / (Ms * t ^ 2)) :
    3 * aa ^ 2 / (Ms * t ^ 2) * nn * (gx - nv * (rr * gx)) / (1 - nv) * (3 * aa ^ 2 / (Ms * t ^ 2) * nn * (rr * gx - nv * gx) / (1 - nv)) = (Cs * nn * gx / (1 - nv)) ^ 2 * (1 - nv * rr) * (rr - nv) := by
  subst eCs
  ring

/-- For positive X, Y and nv, the squared partial derivatives of the force ratio (Y + nv·X)/(X + nv·Y) with respect to X and Y sum to (1 − nv²)²·(X² + Y²)/(X + nv·Y)⁴. -/
theorem force_ratio_sum_sq_derivs_wrt_bows (X Y nv : ℝ) (hX : 0 < X) (hY : 0 < Y) (hnv : 0 < nv) :
    (deriv (fun X ↦ (Y + nv * X) / (X + nv * Y)) X) ^ 2 + (deriv (fun Y ↦ (Y + nv * X) / (X + nv * Y)) Y) ^ 2 = (1 - nv ^ 2) ^ 2 * (X ^ 2 + Y ^ 2) / (X + nv * Y) ^ 4 := by
  have hder1 : HasDerivAt (fun X ↦ (Y + nv * X) / (X + nv * Y)) _ X :=
    (((hasDerivAt_id' _).const_mul nv).const_add Y).fun_div ((hasDerivAt_id' _).add_const (nv * Y)) (by positivity)
  have hder2 : HasDerivAt (fun Y ↦ (Y + nv * X) / (X + nv * Y)) _ Y :=
    ((hasDerivAt_id' _).add_const (nv * X)).fun_div (((hasDerivAt_id' _).const_mul nv).const_add X) (by positivity)
  rw [hder1.deriv, hder2.deriv]
  field_simp
  ring

/-- For positive X, Y and nv, the derivative of the force ratio (Y + nv·X)/(X + nv·Y) with respect to the Poisson ratio nv, at fixed X and Y, is (X² − Y²)/(X + nv·Y)². -/
theorem force_ratio_deriv_wrt_poisson_ratio (X Y nv : ℝ) (hX : 0 < X) (hY : 0 < Y) (hnv : 0 < nv) :
    deriv (fun nv ↦ (Y + nv * X) / (X + nv * Y)) nv = (X ^ 2 - Y ^ 2) / (X + nv * Y) ^ 2 := by
  have hder : HasDerivAt (fun nv ↦ (Y + nv * X) / (X + nv * Y)) _ nv :=
    (((hasDerivAt_id' _).mul_const X).const_add Y).fun_div (((hasDerivAt_id' _).mul_const Y).const_add X) (by positivity)
  rw [hder.deriv]
  ring

/-- For a blanket film, whose bow has magnitude X in every direction, the squared derivative of the logarithm of the pair limit nn·bb/X with respect to X is 1/X². -/
theorem blanket_pair_limit_sq_log_deriv (nn X bb : ℝ) (hnn : 0 < nn) (hX : 0 < X) (hbb : 0 < bb) :
    (deriv (fun X ↦ log (nn * bb / X)) X) ^ 2 = 1 / X ^ 2 := by
  have hder : HasDerivAt (fun X ↦ log (nn * bb / X)) _ X :=
    ((hasDerivAt_const _ (nn * bb)).fun_div (hasDerivAt_id' _) (by positivity)).log (by positivity)
  rw [hder.deriv]
  field_simp
  ring

/-- For a saddle with bow magnitudes X and Y, the squared partial derivatives of the logarithm of the pair limit nn·bb/(X + Y) with respect to X and Y sum to 2/(X + Y)². -/
theorem saddle_pair_limit_sum_sq_log_derivs (nn X Y bb : ℝ) (hnn : 0 < nn) (hX : 0 < X) (hY : 0 < Y) (hbb : 0 < bb) :
    (deriv (fun X ↦ log (nn * bb / (X + Y))) X) ^ 2 + (deriv (fun Y ↦ log (nn * bb / (X + Y))) Y) ^ 2 = 2 / (X + Y) ^ 2 := by
  have hder1 : HasDerivAt (fun X ↦ log (nn * bb / (X + Y))) _ X :=
    ((hasDerivAt_const _ (nn * bb)).fun_div ((hasDerivAt_id' _).add_const Y) (by positivity)).log (by positivity)
  have hder2 : HasDerivAt (fun Y ↦ log (nn * bb / (X + Y))) _ Y :=
    ((hasDerivAt_const _ (nn * bb)).fun_div ((hasDerivAt_id' _).const_add X) (by positivity)).log (by positivity)
  rw [hder1.deriv, hder2.deriv]
  field_simp
  ring

end WaferBowFromAFilmStack
